import Mathlib

/-!
# Donor ionisation in a two-dimensional channel

A two-dimensional semiconductor channel is in thermal equilibrium at temperature T, with Fermi level E_F. Its independent donors are each either empty or hold one electron. An empty donor has one state and an occupied donor has gg states, with energy E_D relative to the empty one. The variable y is exp((E_F − E_D)/kT), so the statistical weights of a donor sum to 1 + gg·y.

Nn is the number of donors per area. The conduction electrons form a nondegenerate gas in one parabolic subband, whose edge lies E_d above E_D, and their sheet density equals that of the empty donors. It is (Kk/2)·(√(1 + 4·Nn/Kk) − 1), where Kk = (N_c/gg)·exp(−E_d/kT) and N_c is the effective sheet density of states of the subband.
-/

open Real

namespace DonorIonisationInATwoDimensional

/-- One minus the mean number of electrons on a donor, written as y times the derivative of ln(1 + gg·y) with respect to y, equals the probability 1/(1 + gg·y) that the donor is empty. -/
theorem empty_donor_probability_from_log_weight_sum (y gg : ℝ) (hy : 0 < y) (hgg : 0 < gg) :
    1 - y * deriv (fun y ↦ log (1 + gg * y)) y = 1 / (1 + gg * y) := by
  have hder : HasDerivAt (fun y ↦ log (1 + gg * y)) _ y :=
    (((hasDerivAt_id' _).const_mul gg).const_add 1).log (by positivity)
  rw [hder.deriv]
  field_simp
  ring

/-- The derivative of the conduction electron density with respect to the donor density Nn, at fixed Kk, is 1/√(1 + 4·Nn/Kk). -/
theorem deriv_electron_density_wrt_donor_density (Kk Nn : ℝ) (hKk : 0 < Kk) (hNn : 0 < Nn) :
    deriv (fun Nn ↦ Kk / 2 * (√(1 + 4 * Nn / Kk) - 1)) Nn = 1 / √(1 + 4 * Nn / Kk) := by
  have hder : HasDerivAt (fun Nn ↦ Kk / 2 * (√(1 + 4 * Nn / Kk) - 1)) _ Nn :=
    ((((((hasDerivAt_id' _).const_mul 4).div_const Kk).const_add 1).sqrt (by positivity)).sub_const 1).const_mul (Kk / 2)
  rw [hder.deriv]
  field_simp
  ring

end DonorIonisationInATwoDimensional
